import Mathlib

/-!
# Salt diffusivity of a binary electrolyte and relaxation of a stagnant layer

A single, fully dissociated salt diffuses in a dilute, electroneutral solution. Nernst–Planck transport holds with constant ion diffusivities, uniform temperature, incompressible flow and no reaction in the liquid. The cation has charge number zp and diffusivity Dp, the anion has signed charge number zm = −w and diffusivity Dm. The salt diffusivity is Ds = (zp − zm)·Dp·Dm/(zp·Dp − zm·Dm). The cation's share is tps = zp·Dp/(zp·Dp − zm·Dm), the anion's is tms = 1 − tps, and q is the factor by which one ion diffusivity is multiplied.

A stagnant layer of thickness dl covers an electrode at x = 0. The current is off, neither ion crosses the electrode, and the concentration at x = dl is held at its bulk value. The time is t, and the slowest deviation from the bulk concentration decays with the relaxation time τ = 4·dl²/(π²·Ds).
-/

open Real

namespace SaltDiffusivityOfABinaryElectrolyte

/-- The reciprocal of the salt diffusivity is the sum of the reciprocal ion diffusivities, weighted by −zm/(zp − zm) for the cation and zp/(zp − zm) for the anion. -/
theorem reciprocal_salt_diffusivity_eq_weighted_sum (zp w Dp Dm zm Ds : ℝ) (hzp : 0 < zp) (hw : 0 < w) (hDp : 0 < Dp) (hDm : 0 < Dm)
    (hne : zp * Dp - zm * Dm ≠ 0) (hne1 : Ds ≠ 0) (hne2 : zp - zm ≠ 0) (ezm : zm = -w)
    (eDs : Ds = (zp - zm) * Dp * Dm / (zp * Dp - zm * Dm)) :
    1 / Ds = (-zm) / (zp - zm) / Dp + zp / (zp - zm) / Dm := by
  subst eDs ezm
  field_simp
  ring

/-- Multiplying the cation diffusivity by q, with the anion diffusivity held, multiplies the salt diffusivity by q/(tms + q·tps), where the shares are those before the change. -/
theorem salt_diffusivity_ratio_of_scaled_cation_diffusivity (zp w Dp Dm q zm Ds tps tms : ℝ) (hzp : 0 < zp) (hw : 0 < w) (hDp : 0 < Dp)
    (hDm : 0 < Dm) (hq : 0 < q) (hne : zp * Dp - zm * Dm ≠ 0) (hne1 : Ds ≠ 0)
    (hne2 : zp * (q * Dp) - (-w) * Dm ≠ 0) (hne3 : tms + q * tps ≠ 0) (ezm : zm = -w)
    (eDs : Ds = (zp - zm) * Dp * Dm / (zp * Dp - zm * Dm))
    (etps : tps = zp * Dp / (zp * Dp - zm * Dm)) (etms : tms = 1 - tps) :
    (zp - (-w)) * (q * Dp) * Dm / (zp * (q * Dp) - (-w) * Dm) / Ds = q / (tms + q * tps) := by
  subst etms etps eDs ezm
  grind

/-- Multiplying the anion diffusivity by q, with the cation diffusivity held, multiplies the salt diffusivity by q/(tps + q·tms), where the shares are those before the change. -/
theorem salt_diffusivity_ratio_of_scaled_anion_diffusivity (zp w Dp Dm q zm Ds tps tms : ℝ) (hzp : 0 < zp) (hw : 0 < w) (hDp : 0 < Dp)
    (hDm : 0 < Dm) (hq : 0 < q) (hne : zp * Dp - zm * Dm ≠ 0) (hne1 : Ds ≠ 0)
    (hne2 : zp * Dp - (-w) * (q * Dm) ≠ 0) (hne3 : tps + q * tms ≠ 0) (ezm : zm = -w)
    (eDs : Ds = (zp - zm) * Dp * Dm / (zp * Dp - zm * Dm))
    (etps : tps = zp * Dp / (zp * Dp - zm * Dm)) (etms : tms = 1 - tps) :
    (zp - (-w)) * Dp * (q * Dm) / (zp * Dp - (-w) * (q * Dm)) / Ds = q / (tps + q * tms) := by
  subst etms etps eDs ezm
  grind

/-- The concentration deviation cos(πx/(2·dl))·exp(−t/τ) has zero derivative with respect to x at the electrode, x = 0. -/
theorem slowest_mode_gradient_zero_at_electrode (zp w Dp Dm t dl : ℝ) (hzp : 0 < zp) (hw : 0 < w) (hDp : 0 < Dp) (hDm : 0 < Dm)
    (ht : 0 < t) (hdl : 0 < dl)
    (hne : 4 * dl ^ 2 / (π ^ 2 * ((zp - (-w)) * Dp * Dm / (zp * Dp - (-w) * Dm))) ≠ 0)
    (hne1 : π ^ 2 * ((zp - (-w)) * Dp * Dm / (zp * Dp - (-w) * Dm)) ≠ 0)
    (hne2 : zp * Dp - (-w) * Dm ≠ 0) :
    deriv (fun x ↦ cos (π * x / (2 * dl)) * exp ((-t) / (4 * dl ^ 2 / (π ^ 2 * ((zp - (-w)) * Dp * Dm / (zp * Dp - (-w) * Dm)))))) 0 = 0 := by
  have hder : HasDerivAt (fun x ↦ cos (π * x / (2 * dl)) * exp ((-t) / (4 * dl ^ 2 / (π ^ 2 * ((zp - (-w)) * Dp * Dm / (zp * Dp - (-w) * Dm)))))) _ 0 :=
    (((hasDerivAt_id' _).const_mul π).div_const (2 * dl)).cos.mul_const (exp ((-t) / (4 * dl ^ 2 / (π ^ 2 * ((zp - (-w)) * Dp * Dm / (zp * Dp - (-w) * Dm))))))
  rw [hder.deriv]
  norm_num

end SaltDiffusivityOfABinaryElectrolyte
